import Mathlib

/-!
# NO yield in the decomposition of N₂O

Pure N₂O decomposes in a closed system by N₂O → N₂+O. The O atoms attack N₂O, giving 2NO (rate constant k₂) or N₂+O₂ (k₃); κ = k₂+k₃ and b = k₂/κ. Unless stated otherwise, all O atoms react this way and decomposition is complete. X is the fraction of N₂O converted.

For first-order decomposition (constant k₁) at fixed volume and temperature, with N₂O number density c, initially c₀, eps = k₁/(κc₀) and s = κ∫c dt.

If only a fraction f of O atoms attacks N₂O and the rest pair to O₂, totrec counts product molecules per O atom released.

Per two N₂O fed, eta counts subsequent events 2NO+O₂ → 2NO₂ and totno2 the resulting molecules; rr is the amount ratio (NO+NO₂)/N₂.

With k₂/k₃ = A·exp(−ΔE/(kB·T)) and reference temperature Tₐ, v = T/Tₐ, th = ΔE/(kB·Tₐ), la = ln A, and bfun is b at temperature T.
-/

open Real

namespace NoYieldInTheDecompositionOf

/-- The NO mole fraction 2bX/(2 + X) of the partly decomposed gas has the derivative 4b/(2 + X)² with respect to the conversion X. -/
theorem no_fraction_slope_in_conversion (b X : ℝ) (hb : 0 < b) (hX : 0 < X) :
    deriv (fun X ↦ 2 * b * X / (2 + X)) X = 4 * b / (2 + X) ^ 2 := by
  have hder : HasDerivAt (fun X ↦ 2 * b * X / (2 + X)) _ X :=
    ((hasDerivAt_id' _).const_mul (2 * b)).fun_div ((hasDerivAt_id' _).const_add 2) (by positivity)
  rw [hder.deriv]
  ring

/-- The expression eps·(1 − exp(−s)) for the number density of free O atoms divided by c₀ satisfies the rate equation of these atoms: its derivative with respect to s equals eps minus the expression itself. -/
theorem oxygen_atom_density_satisfies_rate_equation (s eps : ℝ) (hs : 0 < s) (heps : 0 < eps) :
    deriv (fun s ↦ eps * (1 - exp (-s))) s = eps - eps * (1 - exp (-s)) := by
  have hder : HasDerivAt (fun s ↦ eps * (1 - exp (-s))) _ s :=
    ((hasDerivAt_id' _).fun_neg.exp.const_sub 1).const_mul eps
  rw [hder.deriv]
  ring

/-- When a fraction f of the O atoms reacts with N₂O and the rest pair to O₂, the amounts 2fb of NO, 1 + f(1 − b) of N₂ and f(1 − b) + (1 − f)/2 of O₂ per O atom released add up to 3(1 + f)/2. -/
theorem total_products_with_oxygen_pairing (b f totrec : ℝ) (hb : 0 < b) (hf : 0 < f)
    (etotrec : totrec = 2 * f * b + 1 + f * (1 - b) + f * (1 - b) + (1 - f) / 2) :
    totrec = 3 * (1 + f) / 2 := by
  subst etotrec
  ring

/-- When a fraction f of the O atoms reacts with N₂O and the rest pair to O₂, the NO mole fraction 2fb/totrec equals 2/3 times 2fb/(1 + f). -/
theorem no_fraction_with_oxygen_pairing (b f totrec : ℝ) (hb : 0 < b) (hf : 0 < f) (hne : totrec ≠ 0)
    (etotrec : totrec = 2 * f * b + 1 + f * (1 - b) + f * (1 - b) + (1 - f) / 2) :
    2 * f * b / totrec = 2 / 3 * (2 * f * b / (1 + f)) := by
  subst etotrec
  grind

/-- After NO₂ has formed, the amounts 2(b − eta) of NO, 1 − b − eta of O₂, 2·eta of NO₂ and 2 − b of N₂ per two N₂O molecules fed add up to 3 − eta. -/
theorem total_amount_after_no2_formation (b eta totno2 : ℝ) (hb : 0 < b) (heta : 0 < eta)
    (etotno2 : totno2 = 2 * (b - eta) + (1 - b - eta) + 2 * eta + (2 - b)) :
    totno2 = 3 - eta := by
  subst etotno2
  ring

/-- The NO mole fraction, 2(b − eta) divided by the total amount of NO, O₂, NO₂ and N₂, has the derivative 2(b − 3)/(3 − eta)² with respect to the extent eta of NO₂ formation. -/
theorem no_fraction_slope_in_no2_formation (b eta : ℝ) (hb : 0 < b) (heta : 0 < eta)
    (hne : 2 * (b - eta) + (1 - b - eta) + 2 * eta + (2 - b) ≠ 0) (hne1 : (3 - eta) ^ 2 ≠ 0) :
    deriv (fun eta ↦ 2 * (b - eta) / (2 * (b - eta) + (1 - b - eta) + 2 * eta + (2 - b))) eta = 2 * (b - 3) / (3 - eta) ^ 2 := by
  have hder : HasDerivAt (fun eta ↦ 2 * (b - eta) / (2 * (b - eta) + (1 - b - eta) + 2 * eta + (2 - b))) _ eta :=
    (((hasDerivAt_id' _).const_sub b).const_mul 2).fun_div ((((((hasDerivAt_id' _).const_sub b).const_mul 2).fun_add ((hasDerivAt_id' _).const_sub (1 - b))).fun_add ((hasDerivAt_id' _).const_mul 2)).add_const (2 - b)) hne
  rw [hder.deriv]
  ring

/-- The ratio rr of the combined amount of NO and NO₂ to the amount of N₂ gives the branching fraction as b = 2·rr/(2 + rr), whatever the extent eta > 0 of NO₂ formation. -/
theorem branching_fraction_from_nox_to_n2_ratio (b eta rr : ℝ) (hb : 0 < b) (heta : 0 < eta) (hne : 2 - b ≠ 0) (hne1 : 2 + rr ≠ 0)
    (err : rr = (2 * (b - eta) + 2 * eta) / (2 - b)) :
    2 * rr / (2 + rr) = b := by
  subst err
  field_simp
  ring

/-- For positive v, th and la, the Arrhenius branching fraction bfun = 1/(1 + exp(th/v − la)) has the derivative bfun·(1 − bfun)·th/v² with respect to the reduced temperature v. -/
theorem branching_fraction_slope_in_reduced_temperature (v th la bfun : ℝ) (hv : 0 < v) (hth : 0 < th) (hla : 0 < la)
    (ebfun : bfun = 1 / (1 + exp (th / v - la))) :
    deriv (fun v ↦ 1 / (1 + exp (th / v - la))) v = bfun * (1 - bfun) * th / v ^ 2 := by
  subst ebfun
  have hder : HasDerivAt (fun v ↦ 1 / (1 + exp (th / v - la))) _ v :=
    (hasDerivAt_const _ 1).fun_div ((((hasDerivAt_const _ th).fun_div (hasDerivAt_id' _) (by positivity)).sub_const la).exp.const_add 1) (by positivity)
  rw [hder.deriv]
  field_simp
  ring

end NoYieldInTheDecompositionOf
